import Mathlib

/-!
# Decay rates of an edge disturbance in a showerhead reactor

Gas enters the gap between two parallel discs through the whole showerhead face at normal speed V and leaves at the rim. The flow is steady and axisymmetric with uniform density. A dilute reactant, well mixed across the gap height H, has diffusion coefficient D and is consumed at the wafer at the rate k times its concentration per unit area. The concentration at the rim radius R is held off its undisturbed value, and the disturbance δ decays inwards.

At distance r from the axis, vf is a lower bound on the local decay rate (dδ/dr)/δ. It is the positive root of vf² + (2/r − A r) vf − B = 0, with A = V/(2DH) and B = (V + k)/(DH). For md R ≫ 1, δ near the rim is approximately proportional to exp(−md (R − r)), where md is the positive root of D H md² − (V R/2) md − (V + k) = 0.
-/

open Real

namespace DecayRatesOfAnEdgeDisturbance

/-- The derivative of the lower bound vf with respect to the radius r is (A + 2/r²) vf / (2 vf + 2/r − A r). -/
theorem deriv_decay_rate_lower_bound_wrt_radius (r V k D H A B vf : ℝ) (hr : 0 < r) (hV : 0 < V) (hk : 0 < k) (hD : 0 < D) (hH : 0 < H)
    (hne : 2 * vf + 2 / r - A * r ≠ 0) (eA : A = V / (2 * D * H))
    (eB : B = (V + k) / (D * H))
    (evf : vf = (A * r - 2 / r + √((A * r - 2 / r) ^ 2 + 4 * B)) / 2) :
    deriv (fun r ↦ (V / (2 * D * H) * r - 2 / r + √((V / (2 * D * H) * r - 2 / r) ^ 2 + 4 * ((V + k) / (D * H)))) / 2) r = (A + 2 / r ^ 2) * vf / (2 * vf + 2 / r - A * r) := by
  subst evf eB eA
  have hder : HasDerivAt (fun r ↦ (V / (2 * D * H) * r - 2 / r + √((V / (2 * D * H) * r - 2 / r) ^ 2 + 4 * ((V + k) / (D * H)))) / 2) _ r :=
    ((((hasDerivAt_id' _).const_mul (V / (2 * D * H))).fun_sub ((hasDerivAt_const _ 2).fun_div (hasDerivAt_id' _) (by positivity))).fun_add ((((((hasDerivAt_id' _).const_mul (V / (2 * D * H))).fun_sub ((hasDerivAt_const _ 2).fun_div (hasDerivAt_id' _) (by positivity))).fun_pow 2).add_const (4 * ((V + k) / (D * H)))).sqrt (by positivity))).div_const 2
  rw [hder.deriv]
  grind

/-- The derivative of the rim decay rate md with respect to the injection speed V, at fixed R, k, D and H, is (R md/2 + 1) / (2 D H md − V R/2). -/
theorem deriv_rim_decay_rate_wrt_injection_speed (R V k D H md : ℝ) (hR : 0 < R) (hV : 0 < V) (hk : 0 < k) (hD : 0 < D) (hH : 0 < H)
    (hne : 2 * D * H * md - V * R / 2 ≠ 0)
    (emd : md = (V * R / 2 + √((V * R / 2) ^ 2 + 4 * D * H * (V + k))) / (2 * D * H)) :
    deriv (fun V ↦ (V * R / 2 + √((V * R / 2) ^ 2 + 4 * D * H * (V + k))) / (2 * D * H)) V = (R * md / 2 + 1) / (2 * D * H * md - V * R / 2) := by
  subst emd
  have hder : HasDerivAt (fun V ↦ (V * R / 2 + √((V * R / 2) ^ 2 + 4 * D * H * (V + k))) / (2 * D * H)) _ V :=
    ((((hasDerivAt_id' _).mul_const R).div_const 2).fun_add ((((((hasDerivAt_id' _).mul_const R).div_const 2).fun_pow 2).fun_add (((hasDerivAt_id' _).add_const k).const_mul (4 * D * H))).sqrt (by positivity))).div_const (2 * D * H)
  rw [hder.deriv]
  field_simp
  ring

/-- The derivative of the rim decay rate md with respect to the surface rate constant k, at fixed R, V, D and H, is 1 / (2 D H md − V R/2). -/
theorem deriv_rim_decay_rate_wrt_surface_rate_constant (R V k D H md : ℝ) (hR : 0 < R) (hV : 0 < V) (hk : 0 < k) (hD : 0 < D) (hH : 0 < H)
    (hne : 2 * D * H * md - V * R / 2 ≠ 0)
    (emd : md = (V * R / 2 + √((V * R / 2) ^ 2 + 4 * D * H * (V + k))) / (2 * D * H)) :
    deriv (fun k ↦ (V * R / 2 + √((V * R / 2) ^ 2 + 4 * D * H * (V + k))) / (2 * D * H)) k = 1 / (2 * D * H * md - V * R / 2) := by
  subst emd
  have hder : HasDerivAt (fun k ↦ (V * R / 2 + √((V * R / 2) ^ 2 + 4 * D * H * (V + k))) / (2 * D * H)) _ k :=
    ((((((hasDerivAt_id' _).const_add V).const_mul (4 * D * H)).const_add ((V * R / 2) ^ 2)).sqrt (by positivity)).const_add (V * R / 2)).div_const (2 * D * H)
  rw [hder.deriv]
  field_simp
  ring

end DecayRatesOfAnEdgeDisturbance
